import Mathlib

/-!
# Spin relaxation of an electron in a magnetic gradient

An electron in a harmonic dot (effective mass ms, orbital angular frequency wo) has its spin coupled to its position x by a transverse magnetic gradient, with energy Ks·x·σ₁. The Larmor angular frequency is wz, hb is ħ, and ee is the elementary charge. To first order in Ks, position has a spin-flip matrix element of magnitude ss.

At zero temperature the upper spin state decays at rate Gph into long-wavelength longitudinal phonons (deformation potential xx, crystal density ro, sound speed vv) and at rate Gohm into a gate resistor of resistance RR. A gate voltage V gives the field V/dd at the dot. A transmission line of length Lx, capacitance per length cc and wave speed uu represents the resistor. Pph and Pohm are the mean powers lost to sound and resistor by classical electron motion of amplitude X0 at wz.
-/

open Real

namespace SpinRelaxationOfAnElectronIn

/-- The two first-order contributions to the spin-flip matrix element of position, with energy denominators ħ(ω₀ − ω_Z) and ħ(ω₀ + ω_Z), add up to −K/(m(ω₀² − ω_Z²)). Here K is Ks. -/
theorem spin_flip_position_element_from_two_paths (hb ms wo wz Ks : ℝ) (hhb : 0 < hb) (hms : 0 < ms) (hwo : 0 < wo) (hwz : 0 < wz)
    (hKs : 0 < Ks) (hne : hb * (wo - wz) ≠ 0) (hne1 : ms * (wo ^ 2 - wz ^ 2) ≠ 0) :
    (-Ks) * hb / (2 * ms * wo) * (1 / (hb * (wo - wz)) + 1 / (hb * (wo + wz))) = (-Ks) / (ms * (wo ^ 2 - wz ^ 2)) := by
  grind

/-- With the given formula for the radiated sound power, multiplying that power by 4s²/X² and dividing by the quantum ħω_Z gives the stated phonon decay rate. Here s is ss and X is X0. -/
theorem phonon_rate_from_radiated_sound_power (ro vv xx ss hb wz X0 Gph Pph : ℝ) (hro : 0 < ro) (hvv : 0 < vv) (hxx : 0 < xx)
    (hss : 0 < ss) (hhb : 0 < hb) (hwz : 0 < wz) (hX0 : 0 < X0)
    (eGph : Gph = xx ^ 2 * ss ^ 2 * wz ^ 5 / (6 * π * hb * ro * vv ^ 7))
    (ePph : Pph = xx ^ 2 * X0 ^ 2 * wz ^ 6 / (24 * π * ro * vv ^ 7)) :
    4 * ss ^ 2 / X0 ^ 2 * Pph / (hb * wz) = Gph := by
  subst ePph eGph
  field_simp
  ring

/-- For a line whose wave speed is 1/(cc·RR), the golden-rule expression for emission into its modes equals the ohmic decay rate 2e²s²Rω_Z/(ħd²). The line length cancels. -/
theorem ohmic_rate_from_transmission_line_modes (ss hb wz RR dd ee Lx cc Gohm uu : ℝ) (hss : 0 < ss) (hhb : 0 < hb) (hwz : 0 < wz)
    (hRR : 0 < RR) (hdd : 0 < dd) (hee : 0 < ee) (hLx : 0 < Lx) (hcc : 0 < cc)
    (eGohm : Gohm = 2 * ee ^ 2 * ss ^ 2 * RR * wz / (hb * dd ^ 2)) (euu : uu = 1 / (cc * RR)) :
    2 * π / hb * (ee * ss / dd) ^ 2 * hb * wz / (cc * Lx) * Lx / (π * hb * uu) = Gohm := by
  subst euu eGohm
  field_simp

/-- With the given formula for the power dissipated in the resistor, multiplying that power by 4s²/X² and dividing by ħω_Z gives the ohmic decay rate 2e²s²Rω_Z/(ħd²). -/
theorem ohmic_rate_from_dissipated_power (ss hb wz X0 RR dd ee Gohm Pohm : ℝ) (hss : 0 < ss) (hhb : 0 < hb) (hwz : 0 < wz)
    (hX0 : 0 < X0) (hRR : 0 < RR) (hdd : 0 < dd) (hee : 0 < ee)
    (eGohm : Gohm = 2 * ee ^ 2 * ss ^ 2 * RR * wz / (hb * dd ^ 2))
    (ePohm : Pohm = RR * (ee * wz * X0 / dd) ^ 2 / 2) :
    4 * ss ^ 2 / X0 ^ 2 * Pohm / (hb * wz) = Gohm := by
  subst ePohm eGohm
  field_simp
  ring

/-- The given phonon and ohmic decay rates have the ratio Ξ²d²ω_Z⁴/(12πρv⁷e²R), where Ξ is the deformation potential xx. The spin-flip length s cancels. -/
theorem phonon_to_ohmic_rate_ratio (ro vv xx ss hb wz RR dd ee Gohm Gph : ℝ) (hro : 0 < ro) (hvv : 0 < vv) (hxx : 0 < xx)
    (hss : 0 < ss) (hhb : 0 < hb) (hwz : 0 < wz) (hRR : 0 < RR) (hdd : 0 < dd) (hee : 0 < ee)
    (eGohm : Gohm = 2 * ee ^ 2 * ss ^ 2 * RR * wz / (hb * dd ^ 2))
    (eGph : Gph = xx ^ 2 * ss ^ 2 * wz ^ 5 / (6 * π * hb * ro * vv ^ 7)) :
    Gph / Gohm = xx ^ 2 * dd ^ 2 * wz ^ 4 / (12 * π * ro * vv ^ 7 * ee ^ 2 * RR) := by
  subst eGph eGohm
  field_simp
  ring

end SpinRelaxationOfAnElectronIn
